import Mathlib

/-!
# Four-moment heat flux between parallel plates: two algebraic steps

A monatomic gas of Maxwell molecules (mass m) conducts heat steadily between impermeable, fully accommodating plates at x = 0 (temperature T_h) and x = d (temperature T_c < T_h). Lees' closure uses half-range Maxwellians with temperatures T₁ (moving toward the cold plate) and T₂ (toward the hot plate). The moment equations make the pressure p and s = √T₁ − √T₂ independent of x, and give the gas temperature T = √(T₁T₂).

In the first theorem, r1 = √T₁ and r2 = √T₂. The quantity transported in the heat-flux moment equation is (5pk_B/2m)(r1³ + r2³)/(r1 + r2), with k_B Boltzmann's constant.

In the second theorem, r1 = √T_h and r2 = √T_c. The gas temperatures at the plates are T(0) = r1(r1 − s) and T(d) = r2(r2 + s), and the heat flux is proportional to T(0)² − T(d)².
-/

open Real

namespace FourMomentHeatFluxBetweenParallel

/-- For positive stream temperatures, the factor (T₁^(3/2) + T₂^(3/2))/(√T₁ + √T₂) in the heat-flux moment equation equals (√T₁ − √T₂)² + √(T₁T₂), that is, s² + T. -/
theorem heat_flux_moment_factor_eq_s_sq_add_temperature (r1 r2 : ℝ) (hr1 : 0 < r1) (hr2 : 0 < r2) :
    (r1 ^ 3 + r2 ^ 3) / (r1 + r2) = (r1 - r2) ^ 2 + r1 * r2 := by
  field_simp
  ring

/-- The difference T(0)² − T(d)² of the squared gas temperatures at the plates is the product of T_h − T_c − s(√T_h + √T_c) and T_h + T_c − s(√T_h − √T_c). -/
theorem boundary_temperature_sq_difference_factorization (r1 r2 s : ℝ) (hr1 : 0 < r1) (hr2 : 0 < r2) (hs : 0 < s) :
    (r1 * (r1 - s)) ^ 2 - (r2 * (r2 + s)) ^ 2 = (r1 ^ 2 - r2 ^ 2 - s * (r1 + r2)) * (r1 ^ 2 + r2 ^ 2 - s * (r1 - r2)) := by
  ring

end FourMomentHeatFluxBetweenParallel
